import Mathlib

/-!
# Conductance and apparent mobility of a degenerate ballistic two-dimensional channel

Independent electrons in one isotropic, parabolic two-dimensional subband cross a wide, uniform channel between reflectionless reservoirs without scattering. The gas is degenerate and the response is linear. The apparent mobility is the conductance per unit width times the channel length, divided by the elementary charge and the sheet density.

The symbols, all positive, are the effective mass ms, the reduced Planck constant hb (so h = 2π·hb), the elementary charge q0, the valley degeneracy gs, the Fermi wave number ks and the channel length Ls. The density of states per unit area, including spin, is D = gs·ms/(π·hb²), and the Fermi velocity is v_F = hb·ks/ms. Half of the states at the Fermi level move toward the drain, with mean velocity 2·v_F/π along the channel. The theorems are algebraic identities between expressions for the conductance per unit width and for the apparent mobility in this model.
-/

open Real

namespace ConductanceAndApparentMobilityOfA

/-- The conductance per unit width written with the density of states and the mean forward velocity, q0²·(D/2)·(2·v_F/π), equals the Landauer expression (2·q0²/h)·gs·ks/π, which does not contain the mass. -/
theorem density_of_states_form_eq_landauer_conductance_per_width (ms hb q0 gs ks : ℝ) (hms : 0 < ms) (hhb : 0 < hb) (hq0 : 0 < q0) (hgs : 0 < gs)
    (hks : 0 < ks) :
    q0 ^ 2 * (gs * ms / (π * hb ^ 2)) / 2 * 2 * (hb * ks / ms) / π = 2 * q0 ^ 2 / (2 * π * hb) * gs * ks / π := by
  field_simp

/-- The Drude expression q0·τ/ms with the effective time τ = 2·Ls/(π·v_F) equals the degenerate ballistic mobility 4·q0·Ls/(h·ks), which does not contain the mass. -/
theorem drude_form_with_effective_time_eq_ballistic_mobility (ms hb q0 Ls ks : ℝ) (hms : 0 < ms) (hhb : 0 < hb) (hq0 : 0 < q0) (hLs : 0 < Ls)
    (hks : 0 < ks) :
    q0 / ms * 2 * Ls / (π * hb * ks / ms) = 4 * q0 * Ls / (2 * π * hb * ks) := by
  field_simp
  ring

end ConductanceAndApparentMobilityOfA
